import Mathlib

/-!
# Variance and bias of the contact resistivity from a transfer-length fit

Contact resistivity ρc is extracted from a least-squares line R = md + b through resistances measured across n gaps d. Contacts are ohmic, equipotential and much longer than the transfer length L = √(ρc/Rsh). The strip has width w and uniform sheet resistance Rsh (p in the first theorem). Thus m = Rsh/w and b = 2mL. The gaps are error-free, with mean db and root-mean-square deviation s from that mean. Readings have independent zero-mean errors of variance σ².

With ℓ = σw/Rsh, error propagation gives the first-order relative variance of ρc, ε² = ℓ²[1/(nL²) + (1+db/L)²/(ns²)], and the second-order relative bias, B = ℓ²[1 + (db+2L)²/s²]/(4nL²). Both are taken as given. In the theorem on the extracted-to-true ratio, p = δb/b and q = δm/m are the relative errors of intercept and slope.
-/

open Real

namespace VarianceAndBiasOfTheContact

/-- For sheet resistance p, slope m = p/w and intercept b = 2mL, the combination wb²/(4m) equals pL², the contact resistivity. -/
theorem contact_resistivity_from_slope_and_intercept (L w p : ℝ) (hL : 0 < L) (hw : 0 < w) (hp : 0 < p) :
    w * (2 * (p / w) * L) ^ 2 / (4 * (p / w)) = p * L ^ 2 := by
  field_simp
  ring

/-- The expression for ε²/ℓ² equals (1 + 2db/L + (db² + s²)/L²)/(ns²), a quadratic in the inverse transfer length. -/
theorem relative_variance_quadratic_in_inverse_transfer_length (L db s n : ℝ) (hL : 0 < L) (hdb : 0 < db) (hs : 0 < s) (hn : 0 < n) :
    1 / (n * L ^ 2) + (1 + db / L) ^ 2 / (n * s ^ 2) = (1 + 2 * db / L + (db ^ 2 + s ^ 2) / L ^ 2) / (n * s ^ 2) := by
  field_simp
  ring

/-- The expression for ε²/ℓ² equals (1 + u²)/(nL²), where u = (L + db)/s is the sum of transfer length and mean gap divided by the gap spread. -/
theorem relative_variance_in_terms_of_gap_spread (L db s n : ℝ) (hL : 0 < L) (hdb : 0 < db) (hs : 0 < s) (hn : 0 < n) :
    1 / (n * L ^ 2) + (1 + db / L) ^ 2 / (n * s ^ 2) = (1 + ((L + db) / s) ^ 2) / (n * L ^ 2) := by
  field_simp

/-- For positive relative errors p of the intercept and q of the slope, the ratio of extracted to true resistivity, (1 + p)²/(1 + q), equals the first-order part 1 + 2p − q plus the remainder (p − q)²/(1 + q). -/
theorem extracted_to_true_resistivity_ratio_decomposition (p q : ℝ) (hp : 0 < p) (hq : 0 < q) :
    (1 + p) ^ 2 / (1 + q) = 1 + 2 * p - q + (p - q) ^ 2 / (1 + q) := by
  field_simp
  ring

/-- In units of ℓ²/(nL²), the relative bias B minus a quarter of the relative variance ε² equals L(2db + 3L)/(4s²). -/
theorem bias_minus_quarter_variance (L db s : ℝ) (hL : 0 < L) (hdb : 0 < db) (hs : 0 < s) :
    (1 + (db + 2 * L) ^ 2 / s ^ 2) / 4 - (1 + (db + L) ^ 2 / s ^ 2) / 4 = L * (2 * db + 3 * L) / (4 * s ^ 2) := by
  ring

/-- In units of ℓ²/(nL²), the relative variance ε² minus the relative bias B equals 3/4 + db(3db + 4L)/(4s²). -/
theorem variance_minus_bias (L db s : ℝ) (hL : 0 < L) (hdb : 0 < db) (hs : 0 < s) :
    1 + (db + L) ^ 2 / s ^ 2 - (1 + (db + 2 * L) ^ 2 / s ^ 2) / 4 = 3 / 4 + db * (3 * db + 4 * L) / (4 * s ^ 2) := by
  ring

end VarianceAndBiasOfTheContact
